import Mathlib

/-!
# Soft mode coupled to a slow relaxation: central peak and sidebands

A soft lattice mode with mass-weighted amplitude qq, bare frequency wi (wisq = wi²) and damping rate gm couples to an inertialess variable uu with relaxation time tau. The free energy is wisq·qq²/2−dl·qq·uu+uu²/2, with coupling dl and static stiffness wc² = wisq−dl² > 0. Free motions vary as exp(s·t), with s a root of the characteristic cubic Ps. With classical noise at thermal energy kT, a real root s = −Γ gives a Lorentzian central peak of half-width Γ in the fluctuation spectrum.

Scaled quantities are ep = 1/(wi·tau), g = gm/wi, r = dl²/wisq and x = Γ·tau. The scaled cubic is px = 1−r−x·Nx, with Nx = 1+g·ep·(1−x)−ep²·x·(1−x), and Mx = −d(px)/dx. The peak's weight (area) is (kT/wisq)·(1−x)/(x·Mx). For slow relaxation (ep ≪ 1), Wlead and xlead are the leading-order values of this weight and of x.
-/

open Real

namespace SoftModeCoupledToASlow

/-- For s > 0, the characteristic cubic (s² + gm·s + wisq)(1 + s·tau) − dl² expands to tau·s³ + (1 + gm·tau)·s² + (gm + wisq·tau)·s + wc². -/
theorem characteristic_cubic_expanded (wc dl gm tau s wisq Ps : ℝ) (hwc : 0 < wc) (hdl : 0 < dl) (hgm : 0 < gm)
    (htau : 0 < tau) (hs : 0 < s) (ewisq : wisq = wc ^ 2 + dl ^ 2)
    (ePs : Ps = (s ^ 2 + gm * s + wisq) * (1 + s * tau) - dl ^ 2) :
    Ps = tau * s ^ 3 + (1 + gm * tau) * s ^ 2 + (gm + wisq * tau) * s + wc ^ 2 := by
  subst ePs ewisq
  ring

/-- The product of the two middle coefficients of the characteristic cubic minus the product of the outer two equals gm + gm²·tau + gm·wisq·tau² + dl²·tau. -/
theorem routh_hurwitz_difference_eq (wc dl gm tau wisq : ℝ) (hwc : 0 < wc) (hdl : 0 < dl) (hgm : 0 < gm) (htau : 0 < tau)
    (ewisq : wisq = wc ^ 2 + dl ^ 2) :
    (1 + gm * tau) * (gm + wisq * tau) - tau * wc ^ 2 = gm + gm ^ 2 * tau + gm * wisq * tau ^ 2 + dl ^ 2 * tau := by
  subst ewisq
  ring

/-- At s = −x/tau = −x·ep·wi, the characteristic cubic written in the scaled quantities equals wi²·px. -/
theorem characteristic_cubic_in_scaled_variables (g ep wi r x Nx px : ℝ) (hg : 0 < g) (hep : 0 < ep) (hwi : 0 < wi) (hr : 0 < r)
    (hx : 0 < x) (eNx : Nx = 1 + g * ep * (1 - x) - ep ^ 2 * x * (1 - x))
    (epx : px = 1 - r - x * Nx) :
    (((-x) * ep * wi) ^ 2 + g * wi * ((-x) * ep * wi) + wi ^ 2) * (1 + (-x) * ep * wi / (ep * wi)) - r * wi ^ 2 = wi ^ 2 * px := by
  subst epx eNx
  field_simp
  ring

/-- The negative derivative of the scaled cubic px with respect to x is 1 + g·ep·(1 − 2x) − ep²·x·(2 − 3x). -/
theorem neg_deriv_scaled_cubic (g ep r x Mx : ℝ) (hg : 0 < g) (hep : 0 < ep) (hr : 0 < r) (hx : 0 < x)
    (eMx : Mx = 1 + g * ep * (1 - 2 * x) - ep ^ 2 * x * (2 - 3 * x)) :
    -deriv (fun x ↦ 1 - r - x * (1 + g * ep * (1 - x) - ep ^ 2 * x * (1 - x))) x = Mx := by
  subst eMx
  have hder : HasDerivAt (fun x ↦ 1 - r - x * (1 + g * ep * (1 - x) - ep ^ 2 * x * (1 - x))) _ x :=
    ((hasDerivAt_id' _).fun_mul (((((hasDerivAt_id' _).const_sub 1).const_mul (g * ep)).const_add 1).fun_sub (((hasDerivAt_id' _).const_mul (ep ^ 2)).fun_mul ((hasDerivAt_id' _).const_sub 1)))).const_sub (1 - r)
  rw [hder.deriv]
  ring

/-- At ep = 0, where x = 1 − r, the factor (1 − x)/(x·Mx) in the weight of the central peak equals r/(1 − r), for r ≠ 1. -/
theorem central_peak_weight_factor_at_zero_ep (g r : ℝ) (hg : 0 < g) (hr : 0 < r)
    (hne : (1 - r) * (1 - g * r * 0) * (1 + g * 0 * (1 - 2 * ((1 - r) * (1 - g * r * 0))) - 0 ^ 2 * ((1 - r) * (1 - g * r * 0)) * (2 - 3 * ((1 - r) * (1 - g * r * 0)))) ≠ 0)
    (hne1 : 1 - r ≠ 0) :
    (1 - (1 - r) * (1 - g * r * 0)) / ((1 - r) * (1 - g * r * 0) * (1 + g * 0 * (1 - 2 * ((1 - r) * (1 - g * r * 0))) - 0 ^ 2 * ((1 - r) * (1 - g * r * 0)) * (2 - 3 * ((1 - r) * (1 - g * r * 0))))) = r / (1 - r) := by
  ring

/-- With dl² = (1 − x·Nx)·wi², so that x is a root of px, the characteristic cubic equals tau·(s + Γ) times a quadratic in s with sideband damping g·wi + (1 − x)·ep·wi and squared frequency wi²·Nx. The identity is stated for s > 0. -/
theorem cubic_factors_into_central_peak_and_sidebands (s g ep wi x Nx : ℝ) (hs : 0 < s) (hg : 0 < g) (hep : 0 < ep) (hwi : 0 < wi) (hx : 0 < x)
    (eNx : Nx = 1 + g * ep * (1 - x) - ep ^ 2 * x * (1 - x)) :
    (s ^ 2 + g * wi * s + wi ^ 2) * (1 + s / (ep * wi)) - (1 - x * Nx) * wi ^ 2 = (s + x * ep * wi) * (s ^ 2 + (g * wi + (1 - x) * ep * wi) * s + wi ^ 2 * Nx) / (ep * wi) := by
  subst eNx
  field_simp
  ring

/-- With the first-order root x = (1 − r)(1 − g·r·ep) inserted, the sideband damping in units of wi, g + (1 − x)·ep, has derivative r with respect to ep at ep = 0. -/
theorem scaled_sideband_damping_slope_at_zero_ep (g r : ℝ) (hg : 0 < g) (hr : 0 < r) :
    deriv (fun ep ↦ g + (1 - (1 - r) * (1 - g * r * ep)) * ep) 0 = r := by
  have hder : HasDerivAt (fun ep ↦ g + (1 - (1 - r) * (1 - g * r * ep)) * ep) _ 0 :=
    ((((((hasDerivAt_id' _).const_mul (g * r)).const_sub 1).const_mul (1 - r)).const_sub 1).fun_mul (hasDerivAt_id' _)).const_add g
  rw [hder.deriv]
  ring

/-- The free energy is the sum of a harmonic term of stiffness wisq for qq about the centre dl·uu/wisq and a harmonic term of reduced stiffness wc²/wisq for uu. -/
theorem free_energy_completed_square (wc dl qq uu wisq : ℝ) (hwc : 0 < wc) (hdl : 0 < dl) (ewisq : wisq = wc ^ 2 + dl ^ 2) :
    wisq * qq ^ 2 / 2 - dl * qq * uu + uu ^ 2 / 2 = wisq * (qq - dl * uu / wisq) ^ 2 / 2 + wc ^ 2 / wisq * uu ^ 2 / 2 := by
  subst ewisq
  field_simp
  ring

/-- With the leading-order weight Wlead = kT·dl²/(wc²·wisq) and half-width xlead/tau, where xlead = wc²/wisq, the height Wlead/(π·xlead/tau) of the central peak equals kT·dl²·tau/(π·wc⁴). -/
theorem central_peak_height_leading_order (wc dl tau kT wisq Wlead xlead : ℝ) (hwc : 0 < wc) (hdl : 0 < dl) (htau : 0 < tau)
    (hkT : 0 < kT) (ewisq : wisq = wc ^ 2 + dl ^ 2)
    (eWlead : Wlead = kT * dl ^ 2 / (wc ^ 2 * wisq)) (exlead : xlead = wc ^ 2 / wisq) :
    Wlead / (π * xlead / tau) = kT * dl ^ 2 * tau / (π * wc ^ 4) := by
  subst exlead eWlead ewisq
  field_simp

end SoftModeCoupledToASlow
